import Mathlib

/-!
# Pulsed-current deposition: two steps in solving diffusion across the cathode layer

A metal ion diffuses with constant coefficient D across a layer of thickness δ to a plane cathode; the layer's outer edge stays at bulk concentration. The deposition current consists of rectangular pulses of period T, and the concentration is periodic. The scaled depletion is expanded in spatial cosine modes or in harmonics of the pulse frequency.

In the first theorem, a is the duty cycle and lam = (k − ½)²π²DT/δ² is the decay rate of mode k per period. The mode's end-of-pulse amplitude, relative to its steady value under uninterrupted current, is (1 − exp(−lam·a))/(1 − exp(−lam)).

In the second, x is the distance from the cathode divided by δ. Harmonic m ≥ 1 has the profile sinh(z(1 − x))/(z cosh z) per unit Fourier coefficient of the pulse waveform, with z = (1 + i)δ√(πm/(DT)); the theorem takes z real and positive instead.
-/

open Real

namespace PulsedCurrentDepositionTwoStepsIn

/-- For positive lam and a, a mode's relative amplitude at the end of the pulse, (1 − exp(−lam·a))/(1 − exp(−lam)), equals 1 minus the shortfall (exp(−lam·a) − exp(−lam))/(1 − exp(−lam)). -/
theorem end_of_pulse_mode_fraction_eq_one_sub_shortfall (lam a : ℝ) (hlam : 0 < lam) (ha : 0 < a) (hne : 1 - exp (-lam) ≠ 0) :
    (1 - exp ((-lam) * a)) / (1 - exp (-lam)) = 1 - (exp ((-lam) * a) - exp (-lam)) / (1 - exp (-lam)) := by
  field_simp
  ring

/-- For real z > 0, the profile sinh(z(1 − x))/(z cosh z) has derivative −1 with respect to x at the cathode, x = 0. -/
theorem sinh_profile_slope_at_cathode_eq_neg_one (z : ℝ) (hz : 0 < z) :
    deriv (fun x ↦ sinh (z * (1 - x)) / (z * cosh z)) 0 = -1 := by
  have hder : HasDerivAt (fun x ↦ sinh (z * (1 - x)) / (z * cosh z)) _ 0 :=
    (((hasDerivAt_id' _).const_sub 1).const_mul z).sinh.div_const (z * cosh z)
  rw [hder.deriv]
  field_simp
  ring

end PulsedCurrentDepositionTwoStepsIn
